import Mathlib

/-!
# Loss of gas atoms at a wall by adsorption and direct pickup

Gas atoms strike a wall whose adsorption sites each hold at most one atom. On an empty site an atom sticks with probability s. On a filled site it recombines with the adsorbed atom with probability p, and the molecule leaves at once, emptying the site. Both probabilities are constant, and adsorbed atoms do not move between sites.

Without desorption, ths = s/(s + p) is the steady coverage (filled fraction of sites) and gs = 2sp/(s + p) the steady loss probability, the number of gas atoms lost per strike. The coverage starts at q and is thy after y strikes per site (the dose divided by the site density).

With desorption of single atoms, w is the number of desorption events per strike on a fully covered wall, and thd = s/(s + p + w) is the steady coverage.
-/

open Real

namespace LossOfGasAtomsAtA

/-- At the steady coverage ths, the probabilities per strike of losing an atom by sticking and by pickup add up to gs = 2sp/(s + p). -/
theorem loss_per_strike_at_steady_coverage (s p gs ths : ℝ) (hs : 0 < s) (hp : 0 < p) (egs : gs = 2 * s * p / (s + p))
    (eths : ths = s / (s + p)) :
    s * (1 - ths) + p * ths = gs := by
  subst eths egs
  field_simp
  ring

/-- At the steady coverage, the number of molecules formed per strike, p·ths, is half the loss probability gs. -/
theorem molecules_per_strike_eq_half_loss_probability (s p gs ths : ℝ) (hs : 0 < s) (hp : 0 < p) (egs : gs = 2 * s * p / (s + p))
    (eths : ths = s / (s + p)) :
    p * ths = gs / 2 := by
  subst eths egs
  ring

/-- The coverage thy = ths + (q − ths)·exp(−(s + p)y) satisfies the rate equation in which its derivative with respect to y equals s − (s + p)·thy. -/
theorem exponential_coverage_satisfies_rate_equation (s p q y ths thy : ℝ) (hs : 0 < s) (hp : 0 < p) (hq : 0 < q) (hy : 0 < y)
    (eths : ths = s / (s + p)) (ethy : thy = ths + (q - ths) * exp ((-(s + p)) * y)) :
    deriv (fun y ↦ s / (s + p) + (q - s / (s + p)) * exp ((-(s + p)) * y)) y = s - (s + p) * thy := by
  subst ethy eths
  have hder : HasDerivAt (fun y ↦ s / (s + p) + (q - s / (s + p)) * exp ((-(s + p)) * y)) _ y :=
    (((hasDerivAt_id' _).const_mul (-(s + p))).exp.const_mul (q - s / (s + p))).const_add (s / (s + p))
  rw [hder.deriv]
  field_simp
  ring

/-- The relative sensitivity (s/gs)·∂gs/∂s of the steady loss probability to the sticking probability equals the empty fraction 1 − ths at the steady coverage. -/
theorem relative_sensitivity_to_sticking_eq_empty_fraction (s p gs ths : ℝ) (hs : 0 < s) (hp : 0 < p) (egs : gs = 2 * s * p / (s + p))
    (eths : ths = s / (s + p)) :
    s * deriv (fun s ↦ 2 * s * p / (s + p)) s / gs = 1 - ths := by
  subst eths egs
  have hder : HasDerivAt (fun s ↦ 2 * s * p / (s + p)) _ s :=
    (((hasDerivAt_id' _).const_mul 2).mul_const p).fun_div ((hasDerivAt_id' _).add_const p) (by positivity)
  rw [hder.deriv]
  field_simp

/-- The relative sensitivity (p/gs)·∂gs/∂p of the steady loss probability to the pickup probability equals the steady coverage ths. -/
theorem relative_sensitivity_to_pickup_eq_coverage (s p gs ths : ℝ) (hs : 0 < s) (hp : 0 < p) (egs : gs = 2 * s * p / (s + p))
    (eths : ths = s / (s + p)) :
    p * deriv (fun p ↦ 2 * s * p / (s + p)) p / gs = ths := by
  subst eths egs
  have hder : HasDerivAt (fun p ↦ 2 * s * p / (s + p)) _ p :=
    ((hasDerivAt_id' _).const_mul (2 * s)).fun_div ((hasDerivAt_id' _).const_add s) (by positivity)
  rw [hder.deriv]
  field_simp
  ring

/-- The pickup probability p follows from the steady loss probability gs and the sticking probability s as gs·s/(2s − gs), provided that 2s − gs is not zero. -/
theorem pickup_probability_from_loss_and_sticking (s p gs : ℝ) (hs : 0 < s) (hp : 0 < p) (hne : 2 * s - gs ≠ 0)
    (egs : gs = 2 * s * p / (s + p)) :
    gs * s / (2 * s - gs) = p := by
  subst egs
  grind

/-- At the steady coverage thd with desorption, the atoms lost per strike by sticking and pickup, minus those returned by desorption, amount to 2sp/(s + p + w). -/
theorem net_loss_per_strike_with_desorption (s p w thd : ℝ) (hs : 0 < s) (hp : 0 < p) (hw : 0 < w) (ethd : thd = s / (s + p + w)) :
    s * (1 - thd) + p * thd - w * thd = 2 * s * p / (s + p + w) := by
  subst ethd
  field_simp
  ring

end LossOfGasAtomsAtA
